import Mathlib

/-!
# Charge balance of a hydrogen beam in matter

A hydrogen beam crosses a uniform target with n atoms per volume on straight paths. Its energy and all cross sections stay constant, and H⁻ is left out.

Capture by H⁺ has the cross section a into the ground state of H⁰ and b into one excited level, in total cs = a + b. Ground-state H⁰ is ionised with cross section l.

The two-state model gives every neutral atom the cross section l. Its ionised fraction is P0 at the entrance and f2 at depth x.

The three-state model treats excited atoms separately. Here u is the cross section for excitation from the ground state, w for ionisation of the excited atom and q for its collisional return to the ground state. Its radiative decay rate per length, divided by n, is d, and rs = w + q + d. Ds is the denominator of the equilibrium excited fraction.
-/

open Real

namespace ChargeBalanceOfAHydrogenBeam

/-- The exponential formula for the ionised fraction satisfies the two-state balance equation. Its derivative with respect to depth x is n times the difference between the ionisation term l (1 − f2) and the capture term cs f2. -/
theorem two_state_ionised_fraction_satisfies_balance (a b l n x P0 cs f2 : ℝ) (ha : 0 < a) (hb : 0 < b) (hl : 0 < l) (hn : 0 < n) (hx : 0 < x)
    (hP0 : 0 < P0) (ecs : cs = a + b)
    (ef2 : f2 = l / (cs + l) + (P0 - l / (cs + l)) * exp ((-n) * x * (cs + l))) :
    deriv (fun x ↦ l / (a + b + l) + (P0 - l / (a + b + l)) * exp ((-n) * x * (a + b + l))) x = n * (l * (1 - f2) - cs * f2) := by
  subst ef2 ecs
  have hder : HasDerivAt (fun x ↦ l / (a + b + l) + (P0 - l / (a + b + l)) * exp ((-n) * x * (a + b + l))) _ x :=
    ((((hasDerivAt_id' _).const_mul (-n)).mul_const (a + b + l)).exp.const_mul (P0 - l / (a + b + l))).const_add (l / (a + b + l))
  rw [hder.deriv]
  field_simp
  ring

/-- At depth zero, the exponential formula of the two-state model gives the entrance value P0 of the ionised fraction. -/
theorem two_state_ionised_fraction_at_entrance (a b l n P0 : ℝ) (ha : 0 < a) (hb : 0 < b) (hl : 0 < l) (hn : 0 < n) (hP0 : 0 < P0) :
    l / (a + b + l) + (P0 - l / (a + b + l)) * exp ((-n) * 0 * (a + b + l)) = P0 := by
  norm_num

/-- The denominator Ds, defined with the differences w − l and u − b, equals the expression rs l + w u + rs a + b (q + d) + u cs + b l, which contains no minus sign. -/
theorem three_state_denominator_eq_sum_without_differences (a b l w u q d cs rs Ds : ℝ) (ha : 0 < a) (hb : 0 < b) (hl : 0 < l) (hw : 0 < w)
    (hu : 0 < u) (hq : 0 < q) (hd : 0 < d) (ecs : cs = a + b) (ers : rs = w + q + d)
    (eDs : Ds = (cs + l) * (rs + u) + (w - l) * (u - b)) :
    Ds = rs * l + w * u + rs * a + b * (q + d) + u * cs + b * l := by
  subst eDs ers ecs
  ring

end ChargeBalanceOfAHydrogenBeam
